import Mathlib

/-!
# Primary recoils from a thin film: collision kinematics and depth moments

Ions of mass Ma and momentum p cross a thin film along its normal and collide elastically and nonrelativistically with free atoms of mass Mb at rest. An atom recoils with momentum p2; mu is the cosine of its angle to the beam. By momentum conservation, the ion's squared momentum afterwards is p² + p2² − 2·p·p2·mu.

The cross-section for energy transfer T is dσ ∝ T^(−1−m) dT, where m is written pw. Recoils enter a substrate and follow straight tracks, losing energy per unit path in proportion to T^(1−2m). The moment of order n of their depth profile is then Q₀Lⁿ·2m/(n(4m+1) − 2m), where L is the greatest depth and Q₀ sets the scale of the number of recoils per unit area. The order n is written w + 1, and qs is q = 2m/(4m+1), the exponent in the concentration c ∝ x^(−1−q) at depth x.
-/

open Real

namespace PrimaryRecoilsFromAThinFilm

/-- If the recoil momentum is p2 = 2·Mb·p·mu/(Ma + Mb), the kinetic energies of the ion and the recoil after the collision add up to the ion's initial kinetic energy p²/(2·Ma). -/
theorem recoil_momentum_conserves_energy (Ma Mb p mu p2 : ℝ) (hMa : 0 < Ma) (hMb : 0 < Mb) (hp : 0 < p) (hmu : 0 < mu)
    (ep2 : p2 = 2 * Mb * p * mu / (Ma + Mb)) :
    (p ^ 2 + p2 ^ 2 - 2 * p * p2 * mu) / (2 * Ma) + p2 ^ 2 / (2 * Mb) = p ^ 2 / (2 * Ma) := by
  subst ep2
  field_simp
  ring

/-- A recoil with momentum p2 = 2·Mb·p·mu/(Ma + Mb) has a kinetic energy equal to the mass factor 4·Ma·Mb/(Ma + Mb)² times the ion's initial kinetic energy times mu². -/
theorem recoil_energy_eq_mass_factor_mul_ion_energy_mul_cos_sq (Ma Mb p mu p2 : ℝ) (hMa : 0 < Ma) (hMb : 0 < Mb) (hp : 0 < p) (hmu : 0 < mu)
    (ep2 : p2 = 2 * Mb * p * mu / (Ma + Mb)) :
    p2 ^ 2 / (2 * Mb) = 4 * Ma * Mb / (Ma + Mb) ^ 2 * (p ^ 2 / (2 * Ma)) * mu ^ 2 := by
  subst ep2
  field_simp
  ring

/-- For an order n = w + 1 greater than 1 and nonzero denominators, the factor 2m/(n(4m+1) − 2m) in the depth moment equals q/(n − q), where q = 2m/(4m+1). -/
theorem depth_moment_factor_eq_q_div_order_sub_q (pw w qs : ℝ) (hpw : 0 < pw) (hw : 0 < w) (hne : (w + 1) * (4 * pw + 1) - 2 * pw ≠ 0)
    (hne1 : w + 1 - qs ≠ 0) (eqs : qs = 2 * pw / (4 * pw + 1)) :
    2 * pw / ((w + 1) * (4 * pw + 1) - 2 * pw) = qs / (w + 1 - qs) := by
  subst eqs
  field_simp

end PrimaryRecoilsFromAThinFilm
